import Mathlib

/-!
# Spherical silicon nuclei in deposition from dichlorosilane: interfacial energy, nucleation barrier and equilibrium HCl pressure

Silicon deposits from an ideal gas by SiH₂Cl₂ ⇌ Si + 2 HCl. Nuclei on a dielectric are incompressible spherical caps with isotropic interfacial energy and a constant contact angle θ obeying Young's law.

Here s is the cap's radius of curvature, x = cos θ (taken positive), f = (1 − x)²(2 + x) the shape factor, sg the silicon–gas interfacial energy per area, and w the volume per silicon atom. Vc is the cap's volume, Es its net interfacial energy, and dG its Gibbs energy of formation. The critical radius rc is defined so that adding an atom to flat silicon changes the Gibbs energy by −2·sg·w/rc. Further, t is the absolute temperature, kk Boltzmann's constant, and hh the standard reaction enthalpy per silicon atom (taken constant and positive).
-/

open Real

namespace SphericalSiliconNucleiInDepositionFrom

/-- The shape factor (1 − x)²(2 + x) of the spherical cap equals 2 − 3x + x³. -/
theorem cap_shape_factor_expansion (x f : ℝ) (hx : 0 < x) (ef : f = (1 - x) ^ 2 * (2 + x)) :
    f = 2 - 3 * x + x ^ 3 := by
  subst ef
  ring

/-- The energy 2π·sg·s²(1 − x) of the curved face and the contribution −sg·x·π·s²(1 − x²) of the base add up to Es = π·sg·s²·f. -/
theorem cap_interfacial_energy_from_curved_face_and_base (s sg x f Es : ℝ) (hs : 0 < s) (hsg : 0 < sg) (hx : 0 < x)
    (ef : f = (1 - x) ^ 2 * (2 + x)) (eEs : Es = π * sg * s ^ 2 * f) :
    2 * π * sg * s ^ 2 * (1 - x) - sg * x * π * s ^ 2 * (1 - x ^ 2) = Es := by
  subst eEs ef
  ring

/-- For a cap of volume Vc = π·s³·f/3, the bulk term of −2·sg·w/rc for each of its Vc/w atoms and the interfacial energy Es add up to dG = π·sg·f·(s² − 2s³/(3·rc)). -/
theorem formation_energy_from_bulk_and_interface_terms (s sg w rc x f Es Vc dG : ℝ) (hs : 0 < s) (hsg : 0 < sg) (hw : 0 < w) (hrc : 0 < rc)
    (hx : 0 < x) (ef : f = (1 - x) ^ 2 * (2 + x)) (eEs : Es = π * sg * s ^ 2 * f)
    (eVc : Vc = π * s ^ 3 * f / 3) (edG : dG = π * sg * f * (s ^ 2 - 2 * s ^ 3 / (3 * rc))) :
    (-(2 * sg * w / rc)) * Vc / w + Es = dG := by
  subst edG eVc eEs ef
  field_simp
  ring

/-- At the critical radius rc, the Gibbs energy of formation of a nucleus equals π·sg·f·rc²/3. -/
theorem formation_energy_at_critical_radius (sg rc x f : ℝ) (hsg : 0 < sg) (hrc : 0 < rc) (hx : 0 < x)
    (ef : f = (1 - x) ^ 2 * (2 + x)) :
    π * sg * ((1 - x) ^ 2 * (2 + x)) * (rc ^ 2 - 2 * rc ^ 3 / (3 * rc)) = π * sg * f * rc ^ 2 / 3 := by
  subst ef
  field_simp
  ring

/-- With the other quantities fixed, the derivative of −hh/(2·kk·t) − sg·w/(s·kk·t) with respect to temperature t is (hh/2 + sg·w/s)/(kk·t²). The differentiated expression is the temperature-dependent part of the logarithm of the HCl pressure at which a nucleus neither grows nor shrinks, at fixed SiH₂Cl₂ pressure. -/
theorem temperature_derivative_of_log_nucleus_equilibrium_hcl_pressure (s sg w t hh kk : ℝ) (hs : 0 < s) (hsg : 0 < sg) (hw : 0 < w) (ht : 0 < t) (hhh : 0 < hh)
    (hkk : 0 < kk) :
    deriv (fun t ↦ (-hh) / (2 * kk * t) - sg * w / (s * kk * t)) t = (hh / 2 + sg * w / s) / (kk * t ^ 2) := by
  have hder : HasDerivAt (fun t ↦ (-hh) / (2 * kk * t) - sg * w / (s * kk * t)) _ t :=
    ((hasDerivAt_const _ (-hh)).fun_div ((hasDerivAt_id' _).const_mul (2 * kk)) (by positivity)).fun_sub ((hasDerivAt_const _ (sg * w)).fun_div ((hasDerivAt_id' _).const_mul (s * kk)) (by positivity))
  rw [hder.deriv]
  field_simp
  ring

end SphericalSiliconNucleiInDepositionFrom
